import Mathlib

/-!
# Wafer temperature, thermal displacement and overlay error

Evaporating water draws a constant heat flux q from a free wafer's front face for a time t; the back is insulated. The wafer has thickness Hh, thermal conductivity kk, volumetric heat capacity rc, heat capacity per area Cs = rc·Hh and time constant taus = rc·Hh²/(π²·kk).

A uniform temperature change th displaces a point at radius rr radially by aa·th·rr, where aa is the linear expansion coefficient; nu is a weight on the hoop strain.

The wafer's relative change of scale is ma at alignment and mx at exposure. A feature meant for radius rr is projected to (1+ma)·rr and recorded at the material radius (1+ma)·rr/(1+mx). This radius minus rr is the overlay error.

All variables are assumed positive, so th, ma and mx here describe warming and expansion; evaporative cooling makes them negative.
-/

open Real

namespace WaferTemperatureThermalDisplacementAndOverlay

/-- The mean temperature change −q·t/Cs exceeds the value of the parabolic profile −q·t/(rc·Hh) − (q·Hh/kk)·(z²/(2·Hh²) − 1/6) at the front face, z = Hh, by π²·q·taus/(3·Cs). -/
theorem mean_minus_front_temperature_of_parabolic_profile (t q kk rc Hh Cs taus : ℝ) (ht : 0 < t) (hq : 0 < q) (hkk : 0 < kk) (hrc : 0 < rc)
    (hHh : 0 < Hh) (eCs : Cs = rc * Hh) (etaus : taus = rc * Hh ^ 2 / (π ^ 2 * kk)) :
    (-q) * t / Cs - ((-q) * t / (rc * Hh) - q * Hh / kk * (Hh ^ 2 / (2 * Hh ^ 2) - 1 / 6)) = π ^ 2 * q * taus / (3 * Cs) := by
  subst etaus eCs
  field_simp
  ring

/-- For the displacement u = aa·th·rr with positive th, the radial strain du/drr plus nu times the hoop strain u/rr equals (1 + nu) times the thermal strain aa·th. -/
theorem radial_plus_weighted_hoop_strain_of_uniform_expansion (aa rr nu th : ℝ) (haa : 0 < aa) (hrr : 0 < rr) (hnu : 0 < nu) (hth : 0 < th) :
    deriv (fun rr ↦ aa * th * rr) rr + nu * (aa * th * rr) / rr = (1 + nu) * aa * th := by
  have hder : HasDerivAt (fun rr ↦ aa * th * rr) _ rr :=
    (hasDerivAt_id' _).const_mul (aa * th)
  rw [hder.deriv]
  field_simp

/-- For positive changes of scale ma at alignment and mx at exposure, the overlay error ((1 + ma)/(1 + mx) − 1)·rr equals (ma − mx)·rr/(1 + mx). -/
theorem overlay_error_from_scale_difference (rr ma mx : ℝ) (hrr : 0 < rr) (hma : 0 < ma) (hmx : 0 < mx) :
    ((1 + ma) / (1 + mx) - 1) * rr = (ma - mx) * rr / (1 + mx) := by
  field_simp
  ring

/-- For zero change of scale at alignment and a positive change mx at exposure, the overlay error (1/(1 + mx) − 1)·rr exceeds its first-order value −mx·rr by mx²·rr/(1 + mx). -/
theorem remainder_of_first_order_overlay_error (rr mx : ℝ) (hrr : 0 < rr) (hmx : 0 < mx) :
    (1 / (1 + mx) - 1) * rr + mx * rr = mx ^ 2 * rr / (1 + mx) := by
  field_simp
  ring

end WaferTemperatureThermalDisplacementAndOverlay
